import Mathlib

/-!
# Reverse pulse time in zinc plating with double-layer charging

Zinc is plated from an initially uniform, unstirred, semi-infinite bath: a forward current density js for a time tfs, then a reverse current density rr·js. Without double-layer charging, the surface Zn²⁺ concentration regains its bulk value after the reverse time t0s = tfs/((1+rr)²−1).

A constant capacitance Cs per area parallels the faradaic current density 2·i0s·sinh(η/b), where i0s is the exchange current density, η the overpotential (cathodic positive), and b = RT/F. The overpotential relaxes to the plateau ef (forward) or −er (reverse); ys = exp(η/b), and ps is its plateau value.

Charging bursts, assumed short, delay the two current steps by τ₁ = Cs·ef/js and τ₂ = Cs·(ef+er)/((1+rr)·js), lengthening the reverse time to first order by δ = ((1+rr)²τ₂−τ₁)/((1+rr)²−1). In the diffusion kernel 1/√(tt−ss), tt is the observation time and ss the time the current flows, both measured from a burst's start.
-/

open Real

namespace ReversePulseTimeInZincPlating

/-- The forward time and the reverse time t0s without double-layer charging add up to (1+rr)² times t0s. -/
theorem forward_plus_ideal_reverse_time (rr tfs t0s : ℝ) (hrr : 0 < rr) (htfs : 0 < tfs) (hne : (1 + rr) ^ 2 - 1 ≠ 0)
    (et0s : t0s = tfs / ((1 + rr) ^ 2 - 1)) :
    tfs + t0s = (1 + rr) ^ 2 * t0s := by
  subst et0s
  field_simp
  ring

/-- For tt > 0, the derivative of the diffusion kernel 1/√(tt−ss) with respect to ss at the start of the burst, ss = 0, is 1/(2·tt·√tt). -/
theorem diffusion_kernel_slope_at_burst_start (tt : ℝ) (htt : 0 < tt) (hne : √(tt - 0) ≠ 0) :
    deriv (fun ss ↦ 1 / √(tt - ss)) 0 = 1 / (2 * tt * √tt) := by
  have hder : HasDerivAt (fun ss ↦ 1 / √(tt - ss)) _ 0 :=
    (hasDerivAt_const _ 1).fun_div (((hasDerivAt_id' _).const_sub tt).sqrt (by positivity)) (by positivity)
  rw [hder.deriv]
  rw [Real.sq_sqrt (by positivity)]
  ring

/-- The first-order shift δ, with the delays τ₁ and τ₂ inserted and divided by t0s, equals the ratio of Cs·(rr·ef + (1+rr)·er) to the charge per area js·tfs of the forward pulse. -/
theorem relative_first_order_shift_of_reverse_time (js rr tfs Cs ef er t0s : ℝ) (hjs : 0 < js) (hrr : 0 < rr) (htfs : 0 < tfs)
    (hCs : 0 < Cs) (hef : 0 < ef) (her : 0 < er) (hne : (1 + rr) ^ 2 - 1 ≠ 0)
    (hne1 : t0s ≠ 0) (et0s : t0s = tfs / ((1 + rr) ^ 2 - 1)) :
    ((1 + rr) ^ 2 * (Cs * (ef + er) / ((1 + rr) * js)) - Cs * ef / js) / ((1 + rr) ^ 2 - 1) / t0s = Cs * (rr * ef + (1 + rr) * er) / (js * tfs) := by
  subst et0s
  field_simp
  ring

/-- The charging current density is the supplied current density i0s·(ps − 1/ps) minus the faradaic one, i0s·(ys − 1/ys). Multiplied by ys, it factors as −i0s·(ys − ps)·(ys + 1/ps). -/
theorem charging_current_times_ys_factorizes (i0s ps ys : ℝ) (hi0s : 0 < i0s) (hps : 0 < ps) (hys : 0 < ys) :
    ys * (i0s * (ps - 1 / ps) - i0s * (ys - 1 / ys)) = (-i0s) * (ys - ps) * (ys + 1 / ps) := by
  field_simp
  ring

/-- The square of the supplied current density i0s·(ps − 1/ps) plus four times the square of the exchange current density equals the square of i0s·(ps + 1/ps). -/
theorem supplied_current_sq_add_four_exchange_current_sq (i0s ps : ℝ) (hi0s : 0 < i0s) (hps : 0 < ps) :
    (i0s * (ps - 1 / ps)) ^ 2 + 4 * i0s ^ 2 = (i0s * (ps + 1 / ps)) ^ 2 := by
  field_simp
  ring

/-- A reverse pulse of duration t0s carries the fraction rr·t0s/tfs = 1/(rr+2) of the charge of the forward pulse. -/
theorem reverse_to_forward_charge_ratio (rr tfs t0s : ℝ) (hrr : 0 < rr) (htfs : 0 < tfs) (hne : (1 + rr) ^ 2 - 1 ≠ 0)
    (et0s : t0s = tfs / ((1 + rr) ^ 2 - 1)) :
    rr * t0s / tfs = 1 / (rr + 2) := by
  subst et0s
  field_simp
  ring

end ReversePulseTimeInZincPlating
